import Mathlib

/-!
# Arm width and insertion loss of an antenna switch with a tuned shunt inductor

An antenna switch has N series arms of equal transistor width W, one on and N − 1 off, between a source and a load of impedance Z₀. The on arm has resistance r/W, and each off arm puts a capacitance cW from the common node to ground. A shunt inductor at that node resonates with the total off capacitance at angular frequency ω. Its loss is a parallel resistance, its quality factor q is the same for every W, and other parasitics are neglected.

Here b = (N − 1)ωcWZ₀ is the normalized susceptance of the off arms, and k = (N − 1)ωrc. Then k/b is the on resistance divided by Z₀, b/q is the inductor's loss conductance times Z₀, and the transmission coefficient S₂₁ obeys 1/S₂₁ = 1 + (k/b + b/q + k/q)/2. The symbol u stands for √(k/q).
-/

open Real

namespace ArmWidthAndInsertionLossOf

/-- The sum of the normalized on resistance k/b and the normalized inductor loss conductance b/q has zero derivative with respect to b at b = √(kq). -/
theorem on_resistance_plus_inductor_conductance_stationary (k q : ℝ) (hk : 0 < k) (hq : 0 < q) :
    deriv (fun b ↦ k / b + b / q) (√(k * q)) = 0 := by
  have hder : HasDerivAt (fun b ↦ k / b + b / q) _ (√(k * q)) :=
    ((hasDerivAt_const _ k).fun_div (hasDerivAt_id' _) (by positivity)).fun_add ((hasDerivAt_id' _).div_const q)
  rw [hder.deriv]
  field_simp
  rw [Real.sq_sqrt (by positivity)]
  ring

/-- If 1/|S₂₁|² = (1 + u + u²/2)², its value at b = √(kq), then the excess loss 1/|S₂₁|² − 1 equals 2u + 2u² + u³ + u⁴/4. -/
theorem excess_loss_at_stationary_point_expanded (u : ℝ) (hu : 0 < u) :
    (1 + u + u ^ 2 / 2) ^ 2 - 1 = 2 * u + 2 * u ^ 2 + u ^ 3 + u ^ 4 / 4 := by
  ring

end ArmWidthAndInsertionLossOf
